import Mathlib

/-!
# Overlap, kinetic integral and core density for two 1s orbitals with equal exponents

Two normalised real 1s orbitals a ∝ exp(−ζr_a) and b ∝ exp(−ζr_b) share the exponent zt = ζ > 0. Here r_a, r_b are the distances from two centres a distance R apart, and w = ζR (atomic units). Sov and ov denote the overlap ⟨a|b⟩, Kint is ⟨a|1/r_a|b⟩, and Tint is the kinetic integral ⟨a|−½∇²|b⟩. Integration in prolate spheroidal coordinates, with ξ = (r_a + r_b)/R, leads to Aux0 and Aux2, the integrals of exp(−wξ) and ξ²exp(−wξ) over ξ ≥ 1. The closed forms of Aux0, Aux2, Sov, Kint and Tint enter as hypotheses.

The values of a and b at a point are fa and fb. A Slater determinant with two electrons in each of ψ± = (a ± b)/√(2(1 ± ov)), a model of the Li₂ cores, has the density 2(ψ₊² + ψ₋²).
-/

open Real

namespace OverlapKineticIntegralAndCoreDensity

/-- With the closed forms of Aux0 and Aux2, the spheroidal-coordinate expression (w³/2)(Aux2 − Aux0/3) for the overlap equals exp(−w)(1 + w + w²/3). -/
theorem overlap_closed_form_from_auxiliary_integrals (w Aux0 Aux2 Sov : ℝ) (hw : 0 < w) (eAux0 : Aux0 = exp (-w) / w)
    (eAux2 : Aux2 = exp (-w) * (1 / w + 2 / w ^ 2 + 2 / w ^ 3))
    (eSov : Sov = exp (-w) * (1 + w + w ^ 2 / 3)) :
    w ^ 3 / 2 * (Aux2 - Aux0 / 3) = Sov := by
  subst eSov eAux2 eAux0
  field_simp
  ring

/-- With the closed forms of Kint and Sov, the expression ζ·Kint − ζ²·Sov/2 for the kinetic integral, which comes from applying the Laplacian to b, equals (ζ²/2)exp(−w)(1 + w − w²/3). -/
theorem kinetic_closed_form_from_laplacian_expression (w zt Kint Sov Tint : ℝ) (hw : 0 < w) (hzt : 0 < zt)
    (eKint : Kint = zt * exp (-w) * (1 + w)) (eSov : Sov = exp (-w) * (1 + w + w ^ 2 / 3))
    (eTint : Tint = zt ^ 2 / 2 * exp (-w) * (1 + w - w ^ 2 / 3)) :
    zt * Kint - zt ^ 2 * Sov / 2 = Tint := by
  subst eTint eSov eKint
  ring

/-- With the closed forms of Aux0 and Aux2, the expression (ζ²w³/4)(Aux2 − 5·Aux0/3) for the kinetic integral, which comes from ½∫∇a·∇b dV, equals the same closed form (ζ²/2)exp(−w)(1 + w − w²/3). -/
theorem kinetic_closed_form_from_gradient_expression (w zt Aux0 Aux2 Tint : ℝ) (hw : 0 < w) (hzt : 0 < zt) (eAux0 : Aux0 = exp (-w) / w)
    (eAux2 : Aux2 = exp (-w) * (1 / w + 2 / w ^ 2 + 2 / w ^ 3))
    (eTint : Tint = zt ^ 2 / 2 * exp (-w) * (1 + w - w ^ 2 / 3)) :
    zt ^ 2 * w ^ 3 / 4 * (Aux2 - 5 * Aux0 / 3) = Tint := by
  subst eTint eAux2 eAux0
  field_simp
  ring

/-- For positive orbital values and a positive overlap other than 1, the densities of the doubly occupied orbitals ψ₊ and ψ₋ add up to 2(fa² + fb² − 2·ov·fa·fb)/(1 − ov²). -/
theorem core_density_in_terms_of_atomic_orbitals (fa fb ov : ℝ) (hfa : 0 < fa) (hfb : 0 < fb) (hov : 0 < ov) (hne : 1 - ov ≠ 0)
    (hne1 : 1 - ov ^ 2 ≠ 0) :
    (fa + fb) ^ 2 / (1 + ov) + (fa - fb) ^ 2 / (1 - ov) = 2 * (fa ^ 2 + fb ^ 2 - 2 * ov * fa * fb) / (1 - ov ^ 2) := by
  field_simp
  ring

/-- Where both orbitals have the same value fa, as on the midplane between the centres, the density expression reduces to 4·fa²/(1 + ov), for a positive overlap other than 1. -/
theorem core_density_on_midplane (fa ov : ℝ) (hfa : 0 < fa) (hov : 0 < ov) (hne : 1 - ov ^ 2 ≠ 0) :
    2 * (fa ^ 2 + fa ^ 2 - 2 * ov * fa * fa) / (1 - ov ^ 2) = 4 * fa ^ 2 / (1 + ov) := by
  field_simp
  ring

end OverlapKineticIntegralAndCoreDensity
